import Mathlib

/-!
# Ion implant time under a mask temperature limit

An ion beam heats a wafer and its mask, which share one uniform temperature. Their rise θ above a chuck at fixed temperature obeys Cs·dθ/dt = q − hs·θ. Per unit area, Cs is the heat capacity, hs the cooling coefficient, q the beam's heating power (flux), qs a constant flux, and Qs the total energy to deliver. ts is the time since the rise was th0. The mask allows a rise of at most Ms. The flux is capped at hs·Ms/r, so r is the holding flux hs·Ms divided by the cap. For 0 < r < 1, running at the cap from zero rise reaches Ms at t₁ = −(Cs/hs)·log(1 − r). The two-stage schedule then delivers the remaining energy at the holding flux. u is the duration of a constant-flux implant divided by the time constant Cs/hs.
-/

open Real

namespace IonImplantTimeUnderAMask

/-- Under a constant flux qs, the rise θ = qs/hs + (th0 − qs/hs)·exp(−hs·ts/Cs) satisfies the heat balance Cs·dθ/dts = qs − hs·θ. -/
theorem constant_flux_rise_satisfies_heat_balance (ts Cs hs qs th0 : ℝ) (hts : 0 < ts) (hCs : 0 < Cs) (hhs : 0 < hs) (hqs : 0 < qs)
    (hth0 : 0 < th0) :
    Cs * deriv (fun ts ↦ qs / hs + (th0 - qs / hs) * exp ((-hs) * ts / Cs)) ts = qs - hs * (qs / hs + (th0 - qs / hs) * exp ((-hs) * ts / Cs)) := by
  have hder : HasDerivAt (fun ts ↦ qs / hs + (th0 - qs / hs) * exp ((-hs) * ts / Cs)) _ ts :=
    ((((hasDerivAt_id' _).const_mul (-hs)).div_const Cs).exp.const_mul (th0 - qs / hs)).const_add (qs / hs)
  rw [hder.deriv]
  field_simp
  ring

/-- The energy per unit area delivered in the first stage, the cap hs·Ms/r times t₁, equals −Cs·Ms·log(1 − r)/r. -/
theorem energy_delivered_at_cap_until_limit (Cs hs Ms r : ℝ) (hCs : 0 < Cs) (hhs : 0 < hs) (hMs : 0 < Ms) (hr : 0 < r) :
    hs * Ms / r * ((-Cs) / hs * log (1 - r)) = (-Cs) * Ms * log (1 - r) / r := by
  field_simp

/-- The two-stage time, t₁ plus the remaining energy divided by the holding flux hs·Ms, equals Qs/(hs·Ms) − (Cs/hs)·g(r), where g(r) = −((1 − r)/r)·log(1 − r). -/
theorem two_stage_implant_time_closed_form (Cs hs Ms Qs r : ℝ) (hCs : 0 < Cs) (hhs : 0 < hs) (hMs : 0 < Ms) (hQs : 0 < Qs)
    (hr : 0 < r) :
    (-Cs) / hs * log (1 - r) + (Qs - hs * Ms / r * ((-Cs) / hs * log (1 - r))) / (hs * Ms) = Qs / (hs * Ms) - Cs / hs * ((-(1 - r)) / r * log (1 - r)) := by
  field_simp
  ring

/-- The function u/(1 − exp(−u)) is the mask's bound on the energy per unit area delivered at constant flux from zero rise, in units of Cs·Ms. For u > 0, its derivative with respect to u is exp(−u)·(exp(u) − 1 − u)/(1 − exp(−u))². -/
theorem derivative_of_constant_flux_energy_bound (u : ℝ) (hu : 0 < u) (hne : 1 - exp (-u) ≠ 0) (hne1 : (1 - exp (-u)) ^ 2 ≠ 0) :
    deriv (fun u ↦ u / (1 - exp (-u))) u = exp (-u) * (exp u - 1 - u) / (1 - exp (-u)) ^ 2 := by
  have hder : HasDerivAt (fun u ↦ u / (1 - exp (-u))) _ u :=
    (hasDerivAt_id' _).fun_div ((hasDerivAt_id' _).fun_neg.exp.const_sub 1) hne
  rw [hder.deriv]
  simp only [Real.exp_add, Real.exp_sub, Real.exp_neg]
  field_simp

end IonImplantTimeUnderAMask
